import Mathlib

/-!
# Thermal channel noise of a long-channel MOSFET in the triode region

A long-channel n-type MOSFET carries a drift current in the triode region. The gradual-channel approximation holds, and the threshold voltage and mobility are constant along the channel. Each slice of channel carries the classical Nyquist noise of its own conductance, independently of the other slices. The terminal voltages are fixed, and the noise is taken at frequencies low enough that the instantaneous current is the same all along the channel.

The symbol v is the drain-source voltage, a is the gate-source voltage minus the threshold voltage, and K = μ C W/L, with mobility μ, gate capacitance per area C, channel width W and channel length L. The symbol eta = 1 − v/a is the mobile charge per area at the drain end divided by that at the source end. The chord conductance is the noise-free drain current divided by v; the differential conductance is the derivative of that current with respect to v.
-/

open Real

namespace ThermalChannelNoiseOfALong

/-- The derivative of the triode-region drain current K a²/2 · (1 − (1 − v/a)²) with respect to the drain-source voltage v is K a (1 − v/a). -/
theorem deriv_triode_drain_current (v a K : ℝ) (hv : 0 < v) (ha : 0 < a) (hK : 0 < K) :
    deriv (fun v ↦ K * a ^ 2 / 2 * (1 - (1 - v / a) ^ 2)) v = K * a * (1 - v / a) := by
  have hder : HasDerivAt (fun v ↦ K * a ^ 2 / 2 * (1 - (1 - v / a) ^ 2)) _ v :=
    (((((hasDerivAt_id' _).div_const a).const_sub 1).fun_pow 2).const_sub 1).const_mul (K * a ^ 2 / 2)
  rw [hder.deriv]
  grind

/-- Two expressions for the ratio of the drain current noise to the Nyquist noise of the chord conductance are equal. The second is 1 plus the excess (1 − eta)²/(3(1 + eta)²). -/
theorem chord_noise_ratio_eq_one_add_excess (eta : ℝ) (heta : 0 < eta) :
    4 / 3 * (1 + eta + eta ^ 2) / (1 + eta) ^ 2 = 1 + (1 - eta) ^ 2 / (3 * (1 + eta) ^ 2) := by
  field_simp
  ring

/-- Two expressions for the ratio of the drain current noise to the Nyquist noise of the differential conductance are equal. The second is 1 plus the term (1 − eta)(2 + eta)/(3 eta (1 + eta)). -/
theorem differential_noise_ratio_eq_one_add_excess (eta : ℝ) (heta : 0 < eta) :
    2 / 3 * (1 + eta + eta ^ 2) / (eta * (1 + eta)) = 1 + (1 - eta) * (2 + eta) / (3 * eta * (1 + eta)) := by
  field_simp
  ring

end ThermalChannelNoiseOfALong
